import Mathlib

/-!
# Thermal conductivity from Luttinger's gravitational field: open-circuit and bipolar identities

A field ps = ψ couples to a conductor's energy density. Premises: linear response, local equilibrium, time-reversal symmetry (L₂₁ = L₁₂). In the equilibrium weight, Tt and mu1 are the reservoir's temperature and chemical potential, en the energy density, nn the carrier density, qphi the carrier charge times electric potential. In the Fermi function, Tt = k_BT, en is a state's energy, mu1 the chemical potential. Elsewhere Tt is the temperature T.

The transport coefficients are l11 = σ (electrical conductivity), l12 = σST (S: thermopower), l22 = Tκ₀ (κ₀: short-circuit thermal conductivity). Adding a constant voltage a times the electric current to the heat current turns l22 into L22s.

For nondegenerate, mirror-image parabolic conduction and valence bands with uncorrelated currents and relaxation time ∝ energy^(p−3/2), gg is the gap divided by k_BT, and rsym the hole-to-electron ratio of electrical conductivities.
-/

open Real

namespace ThermalConductivityFromLuttingerSGravitational

/-- For ψ > 0, the integrand in the exponent of the equilibrium weight equals the field-free local form with temperature Tt/(1 + ψ) and chemical potential (mu1 − qphi)/(1 + ψ). -/
theorem equilibrium_exponent_has_local_form (Tt en ps nn mu1 qphi : ℝ) (hTt : 0 < Tt) (hen : 0 < en) (hps : 0 < ps) (hnn : 0 < nn) :
    ((1 + ps) * en + (qphi - mu1) * nn) / Tt = (en - (mu1 - qphi) / (1 + ps) * nn) / (Tt / (1 + ps)) := by
  field_simp
  ring

/-- The open-circuit thermal conductivity κ = (L₂₂ − L₁₂²/L₁₁)/T equals κ₀ − S²σT, with κ₀ = L₂₂/T, S = L₁₂/(TL₁₁) and σ = L₁₁. -/
theorem open_circuit_eq_short_circuit_sub_thermopower_term (l11 l22 Tt l12 : ℝ) (hl11 : 0 < l11) (hl22 : 0 < l22) (hTt : 0 < Tt) :
    (l22 - l12 ^ 2 / l11) / Tt = l22 / Tt - (l12 / (Tt * l11)) ^ 2 * l11 * Tt := by
  field_simp

/-- The combination L₂₂ − L₁₂²/L₁₁ is unchanged when L₁₂ is replaced by L₁₂ + aL₁₁ and L₂₂ by L₂₂ + 2aL₁₂ + a²L₁₁. -/
theorem open_circuit_combination_invariant_under_shift (l11 l22 a l12 L22s : ℝ) (hl11 : 0 < l11) (hl22 : 0 < l22)
    (eL22s : L22s = l22 + 2 * a * l12 + a ^ 2 * l11) :
    L22s - (l12 + a * l11) ^ 2 / l11 = l22 - l12 ^ 2 / l11 := by
  subst eL22s
  field_simp
  ring

/-- The derivative of the shifted coefficient L₂₂ + 2aL₁₂ + a²L₁₁ with respect to a vanishes at a = −L₁₂/L₁₁, which is −ST. -/
theorem shifted_l22_stationary_at_neg_thermopower_times_temperature (l11 l22 l12 : ℝ) (hl11 : 0 < l11) (hl22 : 0 < l22) :
    deriv (fun a ↦ l22 + 2 * a * l12 + a ^ 2 * l11) ((-l12) / l11) = 0 := by
  have hder : HasDerivAt (fun a ↦ l22 + 2 * a * l12 + a ^ 2 * l11) _ ((-l12) / l11) :=
    ((((hasDerivAt_id' _).const_mul 2).mul_const l12).const_add l22).fun_add (((hasDerivAt_id' _).fun_pow 2).mul_const l11)
  rw [hder.deriv]
  grind

/-- At a = −L₁₂/L₁₁, the shifted coefficient L₂₂ + 2aL₁₂ + a²L₁₁ equals L₂₂ − L₁₂²/L₁₁, which is T times the open-circuit thermal conductivity. -/
theorem shifted_l22_stationary_value_eq_open_circuit_combination (l11 l22 l12 : ℝ) (hl11 : 0 < l11) (hl22 : 0 < l22) :
    l22 + 2 * ((-l12) / l11) * l12 + ((-l12) / l11) ^ 2 * l11 = l22 - l12 ^ 2 / l11 := by
  field_simp
  ring

/-- At fixed chemical potential μ, the Fermi function f of a state of energy ε > 0 satisfies T ∂f/∂T = −(ε − μ) ∂f/∂ε. -/
theorem fermi_temperature_derivative_via_energy_derivative (Tt en mu1 : ℝ) (hTt : 0 < Tt) (hen : 0 < en) :
    Tt * deriv (fun Tt ↦ 1 / (exp ((en - mu1) / Tt) + 1)) Tt = (-(en - mu1)) * deriv (fun en ↦ 1 / (exp ((en - mu1) / Tt) + 1)) en := by
  have hder1 : HasDerivAt (fun Tt ↦ 1 / (exp ((en - mu1) / Tt) + 1)) _ Tt :=
    (hasDerivAt_const _ 1).fun_div (((hasDerivAt_const _ (en - mu1)).fun_div (hasDerivAt_id' _) (by positivity)).exp.add_const 1) (by positivity)
  have hder2 : HasDerivAt (fun en ↦ 1 / (exp ((en - mu1) / Tt) + 1)) _ en :=
    (hasDerivAt_const _ 1).fun_div ((((hasDerivAt_id' _).sub_const mu1).div_const Tt).exp.add_const 1) (by positivity)
  rw [hder1.deriv, hder2.deriv]
  field_simp
  ring

/-- The nondegenerate expression rsym/(1 + rsym) · (gg + 2p + 2)²/(p + 1) for the ratio of the bipolar to the conduction-band open-circuit thermal conductivity equals 1 at rsym = (p + 1)/[(gg + 2p + 2)² − (p + 1)]. -/
theorem bipolar_ratio_eq_one_at_crossover (p gg rsym : ℝ) (hp : 0 < p) (hgg : 0 < gg) (hne : (gg + 2 * p + 2) ^ 2 - (p + 1) ≠ 0)
    (hne1 : 1 + rsym ≠ 0) (ersym : rsym = (p + 1) / ((gg + 2 * p + 2) ^ 2 - (p + 1))) :
    rsym / (1 + rsym) * (gg + 2 * p + 2) ^ 2 / (p + 1) = 1 := by
  subst ersym
  grind

end ThermalConductivityFromLuttingerSGravitational
